import Mathlib

/-!
# Born–Mayer lattice energy: equilibrium relations and scaling with the bulk modulus

A static lattice of point charges ±ze at zero pressure deforms by uniform scaling. At nearest-neighbour distance R, a formula unit has volume cs·R³ and Born–Mayer energy U = −As/R + B·exp(−R/ρ). Here As = Mz²e²/(4πε₀), M is the Madelung constant, cs a geometric factor, B the repulsion strength and ρ the hardness parameter.

The following relations are taken as given. With x = R/ρ and b = Bρ/As, the reduced energy Uρ/As is −1/x + b·exp(−x), stationary where b = exp(x)/x². At the equilibrium nearest-neighbour distance r, the energy is U₀ = −(As/r)(1−ρ/r) and the bulk modulus is K = As(r/ρ−2)/(9·cs·r⁴). The symbol k denotes the reduced bulk modulus 9·cs·K·r⁴/As. At equilibrium, x = k+2 and ln b = k+2−2ln(k+2). All variables in the theorems are positive.
-/

open Real

namespace BornMayerLatticeEnergyEquilibriumRelations

/-- When b takes the stationary-point value exp(x)/x², the reduced energy −1/x + b·exp(−x) equals (1 − x)/x². -/
theorem reduced_energy_at_stationary_point (x : ℝ) (hx : 0 < x) :
    (-1) / x + exp x / x ^ 2 * exp (-x) = (1 - x) / x ^ 2 := by
  simp only [Real.exp_add, Real.exp_sub, Real.exp_neg]
  field_simp
  ring

/-- With the hardness parameter ρ = r/(k + 2) inserted into the bulk modulus K = As(r/ρ − 2)/(9·cs·r⁴), the reduced modulus 9·cs·K·r⁴/As equals k. -/
theorem hardness_parameter_reproduces_reduced_bulk_modulus (r As cs k : ℝ) (hr : 0 < r) (hAs : 0 < As) (hcs : 0 < cs) (hk : 0 < k) :
    9 * cs * r ^ 4 / As * As * (r / (r / (k + 2)) - 2) / (9 * cs * r ^ 4) = k := by
  field_simp
  ring

/-- With ρ = r/(k + 2), the equilibrium energy −(As/r)(1 − ρ/r) equals −(As/r)(k + 1)/(k + 2). -/
theorem equilibrium_energy_in_terms_of_reduced_bulk_modulus (r As k : ℝ) (hr : 0 < r) (hAs : 0 < As) (hk : 0 < k) :
    (-(As / r)) * (1 - r / (k + 2) / r) = (-(As / r)) * (k + 1) / (k + 2) := by
  field_simp
  ring

/-- For ρ/r = 1/(k + 2), the logarithmic sensitivity k·d ln(ρ/r)/dk to the reduced bulk modulus equals −k/(k + 2). -/
theorem log_sensitivity_of_hardness_parameter_to_bulk_modulus (k : ℝ) (hk : 0 < k) :
    k * deriv (fun k ↦ log (1 / (k + 2))) k = (-k) / (k + 2) := by
  have hder : HasDerivAt (fun k ↦ log (1 / (k + 2))) _ k :=
    ((hasDerivAt_const _ 1).fun_div ((hasDerivAt_id' _).add_const 2) (by positivity)).log (by positivity)
  rw [hder.deriv]
  field_simp
  ring

/-- The exponent d ln(r/ρ)/d ln b, written as the k-derivative of ln(k + 2) divided by the k-derivative of k + 2 − 2 ln(k + 2), equals 1/k. The latter derivative is assumed to be nonzero. -/
theorem scaling_exponent_of_reduced_distance_with_repulsion_strength (k : ℝ) (hk : 0 < k) (hne : deriv (fun k ↦ k + 2 - 2 * log (k + 2)) k ≠ 0) :
    deriv (fun k ↦ log (k + 2)) k / deriv (fun k ↦ k + 2 - 2 * log (k + 2)) k = 1 / k := by
  have hder1 : HasDerivAt (fun k ↦ log (k + 2)) _ k :=
    ((hasDerivAt_id' _).add_const 2).log (by positivity)
  have hder2 : HasDerivAt (fun k ↦ k + 2 - 2 * log (k + 2)) _ k :=
    ((hasDerivAt_id' _).add_const 2).fun_sub ((((hasDerivAt_id' _).add_const 2).log (by positivity)).const_mul 2)
  rw [hder1.deriv, hder2.deriv]
  grind

end BornMayerLatticeEnergyEquilibriumRelations
